import Mathlib

/-!
# Full-adder identities and column bit counts in Dadda compressor trees

A compressor tree reduces a matrix of bits, column i having weight 2^i, in levels. In each level a bit enters a full adder (three inputs), enters a half adder (two inputs), or passes unchanged. Each adder leaves a sum bit in its column and sends a carry to the next higher column.

b1, b2, b3 are a full adder's input bits. For one column and level, f counts full adders, a half adders and u bits passed unchanged, so the column's height is 3f + 2a + u. U counts the carries still to arrive in a column, and P is that column's height plus U. M is the number of rows of a rectangular starting matrix. The theorems are algebraic identities over the reals, with f, a, u, P, U, M taken positive.
-/

open Real

namespace FullAdderIdentitiesAndColumnBit

/-- The parity of three bits, written as (1 − (1 − 2·b1)(1 − 2·b2)(1 − 2·b3))/2, expands to the sum-bit polynomial b1 + b2 + b3 − 2(b1·b2 + b2·b3 + b3·b1) + 4·b1·b2·b3. -/
theorem parity_polynomial_expansion (b1 b2 b3 : ℝ) :
    (1 - (1 - 2 * b1) * (1 - 2 * b2) * (1 - 2 * b3)) / 2 = b1 + b2 + b3 - 2 * (b1 * b2 + b2 * b3 + b3 * b1) + 4 * b1 * b2 * b3 := by
  ring

/-- The majority of three bits, written as a sum over the four input patterns with at least two ones, equals the carry-bit polynomial b1·b2 + b2·b3 + b3·b1 − 2·b1·b2·b3. -/
theorem majority_polynomial_expansion (b1 b2 b3 : ℝ) :
    b1 * b2 * b3 + b1 * b2 * (1 - b3) + b1 * (1 - b2) * b3 + (1 - b1) * b2 * b3 = b1 * b2 + b2 * b3 + b3 * b1 - 2 * b1 * b2 * b3 := by
  ring

/-- A full adder's sum-bit polynomial plus twice its carry-bit polynomial equals the sum of its three inputs. -/
theorem sum_bit_plus_twice_carry_eq_input_sum (b1 b2 b3 : ℝ) :
    b1 + b2 + b3 - 2 * (b1 * b2 + b2 * b3 + b3 * b1) + 4 * b1 * b2 * b3 + 2 * (b1 * b2 + b2 * b3 + b3 * b1 - 2 * b1 * b2 * b3) = b1 + b2 + b3 := by
  ring

/-- Twice the f + a carries that a column sends upward, minus the 2f + a bits that its adders remove, equals the number a of half adders. -/
theorem twice_carries_minus_removed_bits_eq_half_adders (f a : ℝ) (hf : 0 < f) (ha : 0 < a) :
    2 * (f + a) - (2 * f + a) = a := by
  ring

/-- Three times the number of bits a column retains after its adders remove 2f + a, minus its original height 3f + 2a + u, equals a + 2u. -/
theorem three_times_retained_bits_minus_height (f a u : ℝ) (hf : 0 < f) (ha : 0 < a) (hu : 0 < u) :
    3 * (3 * f + 2 * a + u - (2 * f + a)) - (3 * f + 2 * a + u) = a + 2 * u := by
  ring

/-- The 2f + a bits removed from a column plus the f + a carries sent upward equal the 3f + 2a input bits that its adders need. -/
theorem removed_bits_plus_carries_eq_adder_inputs (f a : ℝ) (hf : 0 < f) (ha : 0 < a) :
    2 * f + a + (f + a) = 3 * f + 2 * a := by
  ring

/-- One third of a column's height P − U, plus the U carries still to arrive, equals (P + 2U)/3. -/
theorem third_of_height_plus_pending_carries (P U : ℝ) (hP : 0 < P) (hU : 0 < U) :
    (P - U) / 3 + U = (P + 2 * U) / 3 := by
  ring

/-- For a starting matrix of M rows, the expression M − 1 + P/2, which serves as the lower bound on the next higher column's height plus pending carries, falls short of 2M − 2 by half as much as P does. -/
theorem column_bound_halves_deficit (P M : ℝ) (hP : 0 < P) (hM : 0 < M) :
    2 * M - 2 - (M - 1 + P / 2) = (2 * M - 2 - P) / 2 := by
  ring

end FullAdderIdentitiesAndColumnBit
